import Mathlib

/-!
# Amorphisation of an ion-implanted semiconductor: steady flux and decay at threshold

A crystalline semiconductor is implanted with ions at constant flux. In a thin slice at fixed depth, the amorphous fraction f grows by direct impacts and by stimulation from existing damage, and it recovers at a rate proportional to f. With constant coefficients the model reads df/ds = g(w + f)(1 − f) − f. Here s is the time divided by the recovery time, and w is the cross section for direct amorphisation divided by that for stimulated amorphisation. The scaled flux g is the ion flux times the stimulated cross section times the recovery time. The threshold without direct impact (w = 0) is g = 1. The initial amorphous fraction is z.
-/

open Real

namespace AmorphisationOfAnIonImplantedSemiconductor

/-- The scaled flux that holds the amorphous fraction steady at f is f/((w + f)(1 − f)). The derivative of its logarithm with respect to f is w/(f(w + f)) + 1/(1 − f). -/
theorem deriv_log_steady_state_flux (w f : ℝ) (hw : 0 < w) (hf : 0 < f) (hne : (w + f) * (1 - f) ≠ 0) (hne1 : 1 - f ≠ 0) :
    deriv (fun f ↦ log (f / ((w + f) * (1 - f)))) f = w / (f * (w + f)) + 1 / (1 - f) := by
  have hder : HasDerivAt (fun f ↦ log (f / ((w + f) * (1 - f)))) _ f :=
    ((hasDerivAt_id' _).fun_div (((hasDerivAt_id' _).const_add w).fun_mul ((hasDerivAt_id' _).const_sub 1)) hne).log (by positivity)
  rw [hder.deriv]
  field_simp
  ring

/-- The amorphous fraction f(s) = z/(1 + z s) satisfies df/ds = −f², the rate equation at threshold flux without direct impact. -/
theorem threshold_decay_satisfies_rate_equation (s z : ℝ) (hs : 0 < s) (hz : 0 < z) :
    deriv (fun s ↦ z / (1 + z * s)) s = -(z / (1 + z * s)) ^ 2 := by
  have hder : HasDerivAt (fun s ↦ z / (1 + z * s)) _ s :=
    (hasDerivAt_const _ z).fun_div (((hasDerivAt_id' _).const_mul z).const_add 1) (by positivity)
  rw [hder.deriv]
  field_simp
  ring

end AmorphisationOfAnIonImplantedSemiconductor
